import Mathlib

/-!
# Green-function zeros and Luttinger's count in the atomic limit

An isolated site with nf spin-orbitals, repulsion u and chemical potential μ holds one electron at low temperature t. Gs is its Green function at frequency ω, with x = ω+μ measured from the level energy. Luttinger's count N_L (Fermi-weighted poles minus zeros) equals the electron number minus a remainder I. At low temperature N_L = nf/(1+exp(m/t)), where m = μ−x₀ and x₀ is the zero of Gs.

For six spin-orbitals with Hund's coupling J, H = Δn(n−1)/2 + J(5n/2−2S²−L²/2), with electron number n, spin S, orbital momentum L and dd = Δ = u−3J. The two-electron energies are Δ (ninefold), Δ+2J (fivefold) and Δ+5J. The symbol jj means J where dd appears, otherwise J/Δ.

For level splitting at J = 0, gg of six spin-orbitals stay at zero energy and the others rise by δ; z = δ/t, and q is a spin-orbital's occupation probability.
-/

open Real

namespace GreenFunctionZerosAndLuttingerS

/-- The Green function with weight 1/nf at x = 0 and weight 1 − 1/nf at x = u equals (x − u/nf)/(x(x − u)), whose numerator vanishes at x = u/nf. -/
theorem green_function_zero_at_u_over_nf (x u nf Gs : ℝ) (hx : 0 < x) (hu : 0 < u) (hnf : 0 < nf) (hne : x - u ≠ 0)
    (hne1 : x * (x - u) ≠ 0) (eGs : Gs = 1 / nf / x + (1 - 1 / nf) / (x - u)) :
    Gs = (x - u / nf) / (x * (x - u)) := by
  subst eGs
  field_simp
  ring

/-- For two spin-orbitals, the Green function with weight 1/2 at each of x = 0 and x = u equals (x − u/2)/(x(x − u)), which vanishes at midgap. -/
theorem hubbard_atom_zero_at_midgap (x u : ℝ) (hx : 0 < x) (hu : 0 < u) (hne : x - u ≠ 0) (hne1 : x * (x - u) ≠ 0) :
    1 / 2 / x + (1 - 1 / 2) / (x - u) = (x - u / 2) / (x * (x - u)) := by
  field_simp
  ring

/-- For one electron (n = 1, S² = 3/4, L² = 2) the Hund term is zero: adding it to Δ leaves Δ unchanged. -/
theorem hund_term_vanishes_for_one_electron (jj dd : ℝ) (hjj : 0 < jj) (hdd : 0 < dd) :
    dd + jj * (5 / 2 - 2 * (3 / 4) - 2 / 2) = dd := by
  ring

/-- Two electrons with spin 1 and orbital momentum 1 (S² = 2, L² = 2) have energy Δ. -/
theorem triplet_pair_energy (jj dd : ℝ) (hjj : 0 < jj) (hdd : 0 < dd) :
    dd + jj * (5 - 2 * 2 - 2 / 2) = dd := by
  ring

/-- Two electrons with spin 0 and orbital momentum 2 (S² = 0, L² = 6) have energy Δ + 2J. -/
theorem singlet_d_pair_energy (jj dd : ℝ) (hjj : 0 < jj) (hdd : 0 < dd) :
    dd + jj * (5 - 0 - 6 / 2) = dd + 2 * jj := by
  ring

/-- In units of Δ and at J = 0, the four-pole Green function with weights 3/18, 9/18, 5/18 and 1/18 reduces to the two-pole form with weight 1/6 at x = 0 and 5/6 at x = 1. -/
theorem hund_green_function_at_zero_coupling (x : ℝ) (hx : 0 < x) (hne : x - 1 ≠ 0) (hne1 : x - 1 - 2 * 0 ≠ 0)
    (hne2 : x - 1 - 5 * 0 ≠ 0) :
    (3 / x + 9 / (x - 1) + 5 / (x - 1 - 2 * 0) + 1 / (x - 1 - 5 * 0)) / 18 = 1 / 6 / x + (1 - 1 / 6) / (x - 1) := by
  ring

/-- In units of Δ, the mean of the fifteen two-electron energies is 1 + J/Δ. -/
theorem mean_pair_energy (jj : ℝ) (hjj : 0 < jj) :
    (9 + 5 * (1 + 2 * jj) + (1 + 5 * jj)) / 15 = 1 + jj := by
  ring

/-- In units of Δ, the fifteen two-electron energies have variance 2(J/Δ)² about their mean 1 + J/Δ. -/
theorem pair_energy_variance (jj : ℝ) (hjj : 0 < jj) :
    (9 * (1 - (1 + jj)) ^ 2 + 5 * (1 + 2 * jj - (1 + jj)) ^ 2 + (1 + 5 * jj - (1 + jj)) ^ 2) / 15 = 2 * jj ^ 2 := by
  ring

/-- The thermally rounded count nf/(1 + exp(m/t)) has derivative −nf/(4t) with respect to m = μ − x₀ at m = 0. -/
theorem luttinger_count_slope_at_zero (nf t : ℝ) (hnf : 0 < nf) (ht : 0 < t) :
    deriv (fun m ↦ nf / (1 + exp (m / t))) 0 = (-nf) / (4 * t) := by
  have hder : HasDerivAt (fun m ↦ nf / (1 + exp (m / t))) _ 0 :=
    (hasDerivAt_const _ nf).fun_div (((hasDerivAt_id' _).div_const t).exp.const_add 1) (by positivity)
  rw [hder.deriv]
  simp
  ring

/-- At filling ν = 1/nf, the expression −(nf/2)(nf − 1)ν²(1 − ν)²(1 − 2ν), the coefficient of (u/t)² in I at high temperature and J = 0, equals −(nf − 1)³(nf − 2)/(2nf⁴). -/
theorem high_temperature_remainder_coefficient (nf : ℝ) (hnf : 0 < nf) :
    (-(nf / 2)) * (nf - 1) * (1 / nf) ^ 2 * (1 - 1 / nf) ^ 2 * (1 - 2 / nf) = (-(nf - 1) ^ 3) * (nf - 2) / (2 * nf ^ 4) := by
  field_simp

/-- For a spin-orbital occupied with probability q, the Green function with weight q at x = 0 and 1 − q at x = u equals (x − qu)/(x(x − u)), whose numerator vanishes at x = qu. -/
theorem green_function_zero_at_occupation_times_u (x u q : ℝ) (hx : 0 < x) (hu : 0 < u) (hq : 0 < q) (hne : x - u ≠ 0)
    (hne1 : x * (x - u) ≠ 0) :
    q / x + (1 - q) / (x - u) = (x - q * u) / (x * (x - u)) := by
  field_simp
  ring

/-- The Boltzmann occupation 1/(gg + (6 − gg)exp(−z)) of a lower spin-orbital has derivative (6 − gg)/36 with respect to z = δ/t at z = 0. -/
theorem lower_level_occupation_slope_at_zero_splitting (gg : ℝ) (hgg : 0 < gg) (hne : gg + (6 - gg) * exp (-0) ≠ 0) :
    deriv (fun z ↦ 1 / (gg + (6 - gg) * exp (-z))) 0 = (6 - gg) / 36 := by
  have hder : HasDerivAt (fun z ↦ 1 / (gg + (6 - gg) * exp (-z))) _ 0 :=
    (hasDerivAt_const _ 1).fun_div (((hasDerivAt_id' _).fun_neg.exp.const_mul (6 - gg)).const_add gg) (by positivity)
  rw [hder.deriv]
  norm_num

end GreenFunctionZerosAndLuttingerS
